import Mathlib

/-!
# Virtual-interface inversion of reflection from a growing graded layer

Light of vacuum wavenumber k falls normally on a solid growing to height h, with dielectric function ε and index n = √ε. The surface reflection coefficient rq defines Y = (1−rq)/(1+rq). By the wave equation, the error of reading Y² as ε is D = ε−Y² = (i/k)·dY/dh.

For a ramp ε = εₛ+gh on a uniform substrate of index nₛ, put Λ = i/(2kn), Λₛ = i/(2knₛ) and y = Y/nₛ. Then D/εₛ = wq−y² = 2·dy/d(uq), where uq = h/Λₛ is the scaled thickness, Gq = gΛₛ/εₛ the scaled substrate-value gradient, and wq = ε/εₛ = 1+Gq·uq.

Estimating ε as Y₊Y₋+i(Y₊−Y₋)/(kΔ) from readings Y± at h±Δ/2 has first-order bias gΛₛ·exp(−uq)·br, where br depends on the scaled step dq = Δ/Λₛ. The symbol nq is a uniform sample's index. These generally complex quantities are real in the theorems.
-/

open Real

namespace VirtualInterfaceInversionOfReflectionFrom

/-- For uq > 0, twice the uq-derivative of the first-order ramp response (uq − 1 + exp(−uq))/2 equals 1 − exp(−uq). This is the first-order derivative term D in units of gΛₛ. -/
theorem first_order_ramp_derivative_term (uq : ℝ) (huq : 0 < uq) :
    2 * deriv (fun uq ↦ (uq - 1 + exp (-uq)) / 2) uq = 1 - exp (-uq) := by
  have hder : HasDerivAt (fun uq ↦ (uq - 1 + exp (-uq)) / 2) _ uq :=
    (((hasDerivAt_id' _).sub_const 1).fun_add (hasDerivAt_id' _).fun_neg.exp).div_const 2
  rw [hder.deriv]
  ring

/-- For the slow-grading estimate y = √wq − Gq/(2·wq) at fixed wq > 0, the scaled reading error wq − y² has derivative 1/√wq with respect to Gq at Gq = 0. -/
theorem slow_grading_error_first_order_coefficient (wq : ℝ) (hwq : 0 < wq) :
    deriv (fun Gq ↦ wq - (√wq - Gq / (2 * wq)) ^ 2) 0 = 1 / √wq := by
  have hder : HasDerivAt (fun Gq ↦ wq - (√wq - Gq / (2 * wq)) ^ 2) _ 0 :=
    ((((hasDerivAt_id' _).div_const (2 * wq)).const_sub (√wq)).fun_pow 2).const_sub wq
  rw [hder.deriv]
  grind

/-- For the slow-grading estimate y = √wq − Gq/(2·wq) with positive Gq and wq, the scaled derivative term 2·Gq·dy/d(wq) equals (Gq/√wq)·(1 + Gq/(√wq)³). In unscaled quantities this expression is gΛ(1 + G)/εₛ, with the local scaled gradient G = gΛ/ε. -/
theorem slow_grading_derivative_term (Gq wq : ℝ) (hGq : 0 < Gq) (hwq : 0 < wq) :
    2 * Gq * deriv (fun wq ↦ √wq - Gq / (2 * wq)) wq = Gq / √wq * (1 + Gq / (√wq) ^ 3) := by
  have hder : HasDerivAt (fun wq ↦ √wq - Gq / (2 * wq)) _ wq :=
    ((hasDerivAt_id' _).sqrt (by positivity)).fun_sub ((hasDerivAt_const _ Gq).fun_div ((hasDerivAt_id' _).const_mul 2) (by positivity))
  rw [hder.deriv]
  grind

/-- For dq > 0, the step factor br = cosh(dq/2) − (2/dq)·sinh(dq/2) of the first-order bias equals the sum of exp(dq/2)·(1 − 2/dq)/2 and exp(−dq/2)·(1 + 2/dq)/2. -/
theorem step_bias_factor_as_exponentials (dq br : ℝ) (hdq : 0 < dq) (ebr : br = cosh (dq / 2) - 2 * sinh (dq / 2) / dq) :
    br = exp (dq / 2) * (1 - 2 / dq) / 2 + exp ((-dq) / 2) * (1 + 2 / dq) / 2 := by
  subst ebr
  simp only [Real.sinh_eq, Real.cosh_eq, Real.tanh_eq_sinh_div_cosh]
  field_simp
  ring

end VirtualInterfaceInversionOfReflectionFrom
